import Mathlib

/-!
# Velocity swaps and the steady temperature profile in the Müller-Plathe method

In the Müller-Plathe method, velocity swaps carry energy at mean rate Ps from a cold slab centred at position z = Ls/2 to a hot slab centred at z = 0, in a periodic box of length Ls and cross-section As. Each slab has full width ws. Two swapped atoms have masses m1, m2; before the swap, v1, v2 are their velocity components along one axis (for momentum) or speeds (for energy).

Assume a steady source uniform over each slab and Fourier's law with constant thermal conductivity ks. The steady temperature minus the mean temperature is then g(Ls/4 − ws/4 − z²/ws) in the hot slab and g(Ls/4 − z) in the gap at z > 0, where g = Ps/(2·As·ks). It changes sign under a shift by Ls/2. The theorems take these profiles as given. All variables are positive.
-/

open Real

namespace VelocitySwapsAndTheSteadyTemperature

/-- Exchanging the velocities of two atoms changes their total momentum along an axis by (m1 − m2)(v2 − v1). -/
theorem swap_momentum_change (m1 m2 v1 v2 : ℝ) (hm1 : 0 < m1) (hm2 : 0 < m2) (hv1 : 0 < v1) (hv2 : 0 < v2) :
    m1 * v2 + m2 * v1 - m1 * v1 - m2 * v2 = (m1 - m2) * (v2 - v1) := by
  ring

/-- Exchanging the velocities of two atoms changes their total kinetic energy by (m1 − m2)(v2² − v1²)/2. -/
theorem swap_kinetic_energy_change (m1 m2 v1 v2 : ℝ) (hm1 : 0 < m1) (hm2 : 0 < m2) (hv1 : 0 < v1) (hv2 : 0 < v2) :
    m1 * v2 ^ 2 / 2 + m2 * v1 ^ 2 / 2 - m1 * v1 ^ 2 / 2 - m2 * v2 ^ 2 / 2 = (m1 - m2) * (v2 ^ 2 - v1 ^ 2) / 2 := by
  ring

/-- The Fourier heat flux of the gap profile at z > 0, that is −ks times its derivative with respect to z, equals Ps/(2·As). -/
theorem gap_profile_heat_flux (z Ls ks As Ps : ℝ) (hz : 0 < z) (hLs : 0 < Ls) (hks : 0 < ks) (hAs : 0 < As)
    (hPs : 0 < Ps) :
    (-ks) * deriv (fun z ↦ Ps / (2 * As * ks) * (Ls / 4 - z)) z = Ps / (2 * As) := by
  have hder : HasDerivAt (fun z ↦ Ps / (2 * As * ks) * (Ls / 4 - z)) _ z :=
    ((hasDerivAt_id' _).const_sub (Ls / 4)).const_mul (Ps / (2 * As * ks))
  rw [hder.deriv]
  field_simp

/-- The hot-slab profile and the gap profile give the same temperature at the slab edge z = ws/2. -/
theorem profiles_agree_at_hot_slab_edge (Ls ws ks As Ps : ℝ) (hLs : 0 < Ls) (hws : 0 < ws) (hks : 0 < ks) (hAs : 0 < As)
    (hPs : 0 < Ps) :
    Ps / (2 * As * ks) * (Ls / 4 - ws / 4 - (ws / 2) ^ 2 / ws) = Ps / (2 * As * ks) * (Ls / 4 - ws / 2) := by
  field_simp
  ring

/-- The temperature gradient of the hot-slab profile at the edge z = ws/2 equals the gradient of the gap profile at any z > 0. -/
theorem hot_slab_edge_gradient_eq_gap_gradient (z Ls ws ks As Ps : ℝ) (hz : 0 < z) (hLs : 0 < Ls) (hws : 0 < ws) (hks : 0 < ks)
    (hAs : 0 < As) (hPs : 0 < Ps) :
    deriv (fun z ↦ Ps / (2 * As * ks) * (Ls / 4 - ws / 4 - z ^ 2 / ws)) (ws / 2) = deriv (fun z ↦ Ps / (2 * As * ks) * (Ls / 4 - z)) z := by
  have hder1 : HasDerivAt (fun z ↦ Ps / (2 * As * ks) * (Ls / 4 - ws / 4 - z ^ 2 / ws)) _ (ws / 2) :=
    ((((hasDerivAt_id' _).fun_pow 2).div_const ws).const_sub (Ls / 4 - ws / 4)).const_mul (Ps / (2 * As * ks))
  have hder2 : HasDerivAt (fun z ↦ Ps / (2 * As * ks) * (Ls / 4 - z)) _ z :=
    ((hasDerivAt_id' _).const_sub (Ls / 4)).const_mul (Ps / (2 * As * ks))
  rw [hder1.deriv, hder2.deriv]
  field_simp
  ring

/-- Twice the excess over the mean temperature that the hot-slab profile gives at its centre z = 0 equals g(Ls − ws)/2, with g = Ps/(2·As·ks). -/
theorem twice_hot_slab_centre_excess_temperature (Ls ws ks As Ps : ℝ) (hLs : 0 < Ls) (hws : 0 < ws) (hks : 0 < ks) (hAs : 0 < As)
    (hPs : 0 < Ps) :
    2 * (Ps / (2 * As * ks) * (Ls / 4 - ws / 4 - 0 ^ 2 / ws)) = Ps / (2 * As * ks) * (Ls - ws) / 2 := by
  ring

end VelocitySwapsAndTheSteadyTemperature
